import Mathlib

/-!
# Threshold pH for reducing complexed copper with formaldehyde: the quartic and ligand protonation

Formaldehyde reduces the copper complex CuY²⁻ above a threshold pH. In an ideal solution with fixed temperature and activities of complex, total uncombined ligand, formaldehyde, formate and hydrogen, equating the Nernst potentials gives 4·pH = B+log₁₀(K/α). Here B is constant, K is the pH-independent stability constant, and α is the ratio of all uncombined ligand to Y⁴⁻.

With ligand forms Y⁴⁻ and HY³⁻ only, x = [Y⁴⁻]/[HY³⁻] = 10^(pH−pKa), and the threshold obeys x³(1+x) = A, with A proportional to K. The auxiliary parameter v1 for rewriting this quartic is positive here (solving for the threshold uses a negative value).

With up to two ligand protons, α = 1+b1·h1+b2·h1², where h1 = 10^(−pH) is the hydrogen ion activity and b1, b2 are the cumulative protonation constants. In the theorems, log is the natural logarithm.
-/

open Real

namespace ThresholdPhForReducingComplexedCopper

/-- For positive x and v1, with k = √(1/4 + 2·v1), the difference of squares (x² + x/2 + v1)² − (k·x + v1/(2k))² equals x⁴ + x³ plus the constant term 8·v1³/(1 + 8·v1). -/
theorem difference_of_squares_eq_quartic_for_positive_parameter (x v1 : ℝ) (hx : 0 < x) (hv1 : 0 < v1) :
    (x ^ 2 + x / 2 + v1) ^ 2 - (√(1 / 4 + 2 * v1) * x + v1 / (2 * √(1 / 4 + 2 * v1))) ^ 2 = x ^ 4 + x ^ 3 + 8 * v1 ^ 3 / (1 + 8 * v1) := by
  field_simp
  rw [Real.sq_sqrt (by positivity)]
  ring

/-- For x > 0, x times the derivative of ln(x³(1 + x)) with respect to x equals 4 − 1/(1 + x), where 1/(1 + x) is the protonated fraction of the uncombined ligand. -/
theorem log_slope_of_quartic_eq_four_sub_protonated_fraction (x : ℝ) (hx : 0 < x) :
    x * deriv (fun x ↦ log (x ^ 3 * (1 + x))) x = 4 - 1 / (1 + x) := by
  have hder : HasDerivAt (fun x ↦ log (x ^ 3 * (1 + x))) _ x :=
    (((hasDerivAt_id' _).fun_pow 3).fun_mul ((hasDerivAt_id' _).const_add 1)).log (by positivity)
  rw [hder.deriv]
  field_simp
  ring

/-- For a ligand binding up to two protons, with h1, b1 and b2 positive, h1 times the derivative of ln α with respect to h1 equals (b1·h1 + 2·b2·h1²)/α, the mean number of protons on an uncombined ligand. -/
theorem log_slope_of_alpha_eq_mean_proton_number_diprotic (h1 b1 b2 : ℝ) (hh1 : 0 < h1) (hb1 : 0 < b1) (hb2 : 0 < b2) :
    h1 * deriv (fun h1 ↦ log (1 + b1 * h1 + b2 * h1 ^ 2)) h1 = (b1 * h1 + 2 * b2 * h1 ^ 2) / (1 + b1 * h1 + b2 * h1 ^ 2) := by
  have hder : HasDerivAt (fun h1 ↦ log (1 + b1 * h1 + b2 * h1 ^ 2)) _ h1 :=
    ((((hasDerivAt_id' _).const_mul b1).const_add 1).fun_add (((hasDerivAt_id' _).fun_pow 2).const_mul b2)).log (by positivity)
  rw [hder.deriv]
  ring

end ThresholdPhForReducingComplexedCopper
